import Mathlib

/-!
# Film non-uniformity in plug flow of WF₆ over one reactive wall

Dilute WF₆ in excess H₂ flows steadily at uniform velocity, temperature and pressure through a flat channel. One stationary wall consumes it, depositing one W atom per molecule; the other is inert. The concentration C is uniform across the channel and carried along it by flow alone, falling from C₀ at the inlet. Film non-uniformity is N = (max − min)/(max + min) of the thickness, whose extremes lie at inlet and outlet.

The utilisation ee is the fraction of entering WF₆ consumed. For the linear surface rate kC, with constant k, N = ee/(2 − ee).

For the saturating rate kC/(1 + C/Cₛ), q = C₀/Cₛ is the inlet concentration divided by the saturation concentration, and a is the outlet concentration divided by C₀. In units of kC₀, the surface rates are 1/(1 + q) at the inlet and a/(1 + qa) at the outlet.
-/

open Real

namespace FilmNonUniformityInPlugFlow

/-- For positive utilisation ee ≠ 2, the derivative with respect to ee of the linear-rate non-uniformity ee/(2 − ee) is 2/(2 − ee)². -/
theorem slope_of_nonuniformity_against_utilisation (ee : ℝ) (hee : 0 < ee) (hne : 2 - ee ≠ 0) (hne1 : (2 - ee) ^ 2 ≠ 0) :
    deriv (fun ee ↦ ee / (2 - ee)) ee = 2 / (2 - ee) ^ 2 := by
  have hder : HasDerivAt (fun ee ↦ ee / (2 - ee)) _ ee :=
    (hasDerivAt_id' _).fun_div ((hasDerivAt_id' _).const_sub 2) hne
  rw [hder.deriv]
  ring

/-- For positive a and q, the difference of the saturating surface rates at inlet and outlet, divided by their sum, equals (1 − a)/(1 + a + 2qa). -/
theorem nonuniformity_for_saturating_rate (a q : ℝ) (ha : 0 < a) (hq : 0 < q) :
    (1 / (1 + q) - a / (1 + q * a)) / (1 / (1 + q) + a / (1 + q * a)) = (1 - a) / (1 + a + 2 * q * a) := by
  field_simp
  ring

end FilmNonUniformityInPlugFlow
